import Mathlib

/-!
# Decay of the node voltage in a passively ballasted avalanche diode

The cathode of a single-photon avalanche diode with grounded anode is fed through a ballast resistance ls from an ideal supply at the breakdown voltage plus the excess bias vs. A constant capacitance cs joins the cathode node to ground. At time zero, with the node at the supply voltage, an avalanche starts instantaneously. While it runs, the diode is modelled as a source at the breakdown voltage in series with a constant resistance rs. The node voltage above breakdown, u, then obeys the node equation cs·du/dt = (vs − u)/ls − u/rs: ballast current minus diode current. In the theorems, ts is the time t since the avalanche began, taus = cs·rs·ls/(rs + ls) is the time constant, ufs = vs·rs/(rs + ls) is the asymptotic value of u, and us = ufs + (vs − ufs)·exp(−ts/taus) is u at time ts. The parameters cs, rs, ls and vs are positive.
-/

open Real

namespace DecayOfTheNodeVoltageIn

/-- When the node is at ufs above breakdown, the ballast current (vs − ufs)/ls equals the diode current ufs/rs. -/
theorem ballast_current_equals_diode_current_at_asymptotic_voltage (rs ls vs ufs : ℝ) (hrs : 0 < rs) (hls : 0 < ls) (hvs : 0 < vs)
    (eufs : ufs = vs * rs / (rs + ls)) :
    (vs - ufs) / ls = ufs / rs := by
  subst eufs
  field_simp
  ring

/-- At every positive time ts, the voltage us = ufs + (vs − ufs)·exp(−ts/taus) satisfies the node equation: cs times its derivative with respect to ts equals the ballast current (vs − us)/ls minus the diode current us/rs. -/
theorem exponential_decay_satisfies_node_equation (cs rs ls vs ts taus ufs us : ℝ) (hcs : 0 < cs) (hrs : 0 < rs) (hls : 0 < ls)
    (hvs : 0 < vs) (hts : 0 < ts) (etaus : taus = cs * rs * ls / (rs + ls))
    (eufs : ufs = vs * rs / (rs + ls)) (eus : us = ufs + (vs - ufs) * exp ((-ts) / taus)) :
    cs * deriv (fun ts ↦ vs * rs / (rs + ls) + (vs - vs * rs / (rs + ls)) * exp ((-ts) / (cs * rs * ls / (rs + ls)))) ts = (vs - us) / ls - us / rs := by
  subst eus eufs etaus
  have hder : HasDerivAt (fun ts ↦ vs * rs / (rs + ls) + (vs - vs * rs / (rs + ls)) * exp ((-ts) / (cs * rs * ls / (rs + ls)))) _ ts :=
    (((hasDerivAt_id' _).fun_neg.div_const (cs * rs * ls / (rs + ls))).exp.const_mul (vs - vs * rs / (rs + ls))).const_add (vs * rs / (rs + ls))
  rw [hder.deriv]
  field_simp
  ring

/-- At time zero, the exponential expression for the node voltage above breakdown equals the excess bias vs. -/
theorem exponential_decay_starts_at_excess_bias (cs rs ls vs : ℝ) (hcs : 0 < cs) (hrs : 0 < rs) (hls : 0 < ls) (hvs : 0 < vs) :
    vs * rs / (rs + ls) + (vs - vs * rs / (rs + ls)) * exp ((-0) / (cs * rs * ls / (rs + ls))) = vs := by
  norm_num

end DecayOfTheNodeVoltageIn
